import Mathlib

/-!
# Heat flow and efficiency of a thermoelectric couple

A thermoelectric generator has a p and an n leg: uniform bars in steady state, with constant properties, no side losses and ideal contacts. Hot ends are at T1, cold ends at T2, and dt = T1 − T2. A leg has length leg, cross-section area, Seebeck coefficient a, resistivity r, thermal conductivity k and current density jd, positive from hot to cold; x is the distance from the hot end and hot the heat flow entering there. The p and n legs have rp, rn, kp, kn, hotp, hotn and Seebeck coefficients ap and −bn. The current cur or cu runs from hot to cold in the p leg and back in the n leg. The couple has Seebeck coefficient ss = ap + bn, series resistance rs, parallel thermal conductance ks and load resistance mm·rs. Finally, wsum = √(rp·kp) + √(rn·kn) and wt = √(rp·kp)/wsum.
-/

open Real

namespace HeatFlowAndEfficiencyOfA

/-- The parabolic temperature profile of a current-carrying leg takes the value T2 at the cold end, x = leg. -/
theorem temperature_profile_at_cold_end (leg jd r k T1 T2 : ℝ) (hleg : 0 < leg) (hjd : 0 < jd) (hr : 0 < r) (hk : 0 < k)
    (hT1 : 0 < T1) (hT2 : 0 < T2) :
    T1 - (T1 - T2) * leg / leg + r * jd ^ 2 * leg * (leg - leg) / (2 * k) = T2 := by
  field_simp
  ring

/-- For the parabolic temperature profile, the heat flow entering a leg at its hot end is the Seebeck term plus the conduction term minus half of the Joule heat. -/
theorem hot_end_heat_eq_seebeck_add_conduction_sub_half_joule (leg area jd a r k T1 T2 hot : ℝ) (hleg : 0 < leg) (harea : 0 < area) (hjd : 0 < jd)
    (ha : 0 < a) (hr : 0 < r) (hk : 0 < k) (hT1 : 0 < T1) (hT2 : 0 < T2)
    (ehot : hot = area * (a * T1 * jd - k * deriv (fun x ↦ T1 - (T1 - T2) * x / leg + r * jd ^ 2 * x * (leg - x) / (2 * k)) 0)) :
    hot = a * T1 * jd * area + k * area / leg * (T1 - T2) - (jd * area) ^ 2 * r * leg / area / 2 := by
  subst ehot
  have hder : HasDerivAt (fun x ↦ T1 - (T1 - T2) * x / leg + r * jd ^ 2 * x * (leg - x) / (2 * k)) _ 0 :=
    ((((hasDerivAt_id' _).const_mul (T1 - T2)).div_const leg).const_sub T1).fun_add ((((hasDerivAt_id' _).const_mul (r * jd ^ 2)).fun_mul ((hasDerivAt_id' _).const_sub leg)).div_const (2 * k))
  rw [hder.deriv]
  field_simp
  ring

/-- For a p leg and an n leg of the same length and cross-section, carrying opposite currents, the heat flows entering at the hot ends add up to the couple's Seebeck term plus conduction through both legs minus half of their total Joule heat. -/
theorem hot_side_heat_of_two_equal_sized_legs (leg area T1 T2 cur ap bn rp rn kp kn hotn hotp : ℝ) (hleg : 0 < leg) (harea : 0 < area)
    (hT1 : 0 < T1) (hT2 : 0 < T2) (hcur : 0 < cur) (hap : 0 < ap) (hbn : 0 < bn)
    (hrp : 0 < rp) (hrn : 0 < rn) (hkp : 0 < kp) (hkn : 0 < kn)
    (ehotn : hotn = area * ((-bn) * T1 * ((-cur) / area) - kn * deriv (fun x ↦ T1 - (T1 - T2) * x / leg + rn * ((-cur) / area) ^ 2 * x * (leg - x) / (2 * kn)) 0))
    (ehotp : hotp = area * (ap * T1 * (cur / area) - kp * deriv (fun x ↦ T1 - (T1 - T2) * x / leg + rp * (cur / area) ^ 2 * x * (leg - x) / (2 * kp)) 0)) :
    hotp + hotn = (ap + bn) * T1 * cur + (kp + kn) * area / leg * (T1 - T2) - cur ^ 2 * (rp + rn) * leg / area / 2 := by
  subst ehotp ehotn
  have hder1 : HasDerivAt (fun x ↦ T1 - (T1 - T2) * x / leg + rp * (cur / area) ^ 2 * x * (leg - x) / (2 * kp)) _ 0 :=
    ((((hasDerivAt_id' _).const_mul (T1 - T2)).div_const leg).const_sub T1).fun_add ((((hasDerivAt_id' _).const_mul (rp * (cur / area) ^ 2)).fun_mul ((hasDerivAt_id' _).const_sub leg)).div_const (2 * kp))
  have hder2 : HasDerivAt (fun x ↦ T1 - (T1 - T2) * x / leg + rn * ((-cur) / area) ^ 2 * x * (leg - x) / (2 * kn)) _ 0 :=
    ((((hasDerivAt_id' _).const_mul (T1 - T2)).div_const leg).const_sub T1).fun_add ((((hasDerivAt_id' _).const_mul (rn * ((-cur) / area) ^ 2)).fun_mul ((hasDerivAt_id' _).const_sub leg)).div_const (2 * kn))
  rw [hder1.deriv, hder2.deriv]
  field_simp
  ring

/-- At the current cu = ss·dt/(rs·(1 + mm)), the electrical power divided by the heat drawn at the hot side equals an expression in the load ratio mm, the temperatures and the combination rs·ks/ss². -/
theorem efficiency_in_terms_of_load_ratio (T2 ss rs ks mm dt cu : ℝ) (hT2 : 0 < T2) (hss : 0 < ss) (hrs : 0 < rs) (hks : 0 < ks)
    (hmm : 0 < mm) (hdt : 0 < dt) (hne : ss * (T2 + dt) * cu + ks * dt - cu ^ 2 * rs / 2 ≠ 0)
    (hne1 : (1 + mm) * (T2 + dt) + (1 + mm) ^ 2 * rs * ks / ss ^ 2 - dt / 2 ≠ 0)
    (ecu : cu = ss * dt / (rs * (1 + mm))) :
    (ss * cu * dt - cu ^ 2 * rs) / (ss * (T2 + dt) * cu + ks * dt - cu ^ 2 * rs / 2) = mm * dt / ((1 + mm) * (T2 + dt) + (1 + mm) ^ 2 * rs * ks / ss ^ 2 - dt / 2) := by
  subst ecu
  field_simp
  ring

/-- The couple's Seebeck coefficient ap + bn divided by wsum is a weighted mean of ap/√(rp·kp) for the p leg and bn/√(rn·kn) for the n leg, with weights wt and 1 − wt. -/
theorem couple_seebeck_over_wsum_eq_weighted_mean_of_legs (ap bn rp rn kp kn wsum wt : ℝ) (hap : 0 < ap) (hbn : 0 < bn) (hrp : 0 < rp)
    (hrn : 0 < rn) (hkp : 0 < kp) (hkn : 0 < kn) (ewsum : wsum = √(rp * kp) + √(rn * kn))
    (ewt : wt = √(rp * kp) / wsum) :
    (ap + bn) / wsum = wt * ap / √(rp * kp) + (1 - wt) * bn / √(rn * kn) := by
  subst ewt ewsum
  field_simp
  ring

end HeatFlowAndEfficiencyOfA
